import Mathlib

/-!
# Charge relaxation and gain in a negative-capacitance stack

A ferroelectric layer of thickness ts and constant viscous resistivity rs is in series with a linear dielectric of capacitance per area cs. The polarisation is uniform, and no charge leaks or sits at the interface. The response is linearised about an operating point, where ks is minus the second derivative of the ferroelectric's energy density with respect to polarisation.

With displacement equal to polarisation, ct is the series capacitance per area, qs the change in charge per area at time t after a voltage step dv, Gx the capacitance gain ct/cs, and taux the relaxation time. With the vacuum term kept, es is the vacuum permittivity, pp the change in polarisation and pd its time derivative; kdyn and kstat are the derivatives of the stack's voltage change with respect to pd and pp.
-/

open Real

namespace ChargeRelaxationAndGainInA

/-- The exponential charge response with relaxation time rs·ts·ct satisfies the linearised circuit equation: the capacitive voltage qs/ct and the viscous voltage, rs·ts times the time derivative of the charge, add up to the step dv. -/
theorem step_response_satisfies_linearised_circuit_equation (rs ts t dv ct qs : ℝ) (hrs : 0 < rs) (hts : 0 < ts) (ht : 0 < t) (hdv : 0 < dv)
    (hct : 0 < ct) (eqs : qs = ct * dv * (1 - exp ((-t) / (rs * ts * ct)))) :
    qs / ct + rs * ts * deriv (fun t ↦ ct * dv * (1 - exp ((-t) / (rs * ts * ct)))) t = dv := by
  subst eqs
  have hder : HasDerivAt (fun t ↦ ct * dv * (1 - exp ((-t) / (rs * ts * ct)))) _ t :=
    (((hasDerivAt_id' _).fun_neg.div_const (rs * ts * ct)).exp.const_sub 1).const_mul (ct * dv)
  rw [hder.deriv]
  field_simp
  ring

/-- For the gain 1/(1 − ks·ts·cs) and the relaxation time rs·ts·cs·Gx, the excess gain Gx − 1 divided by the relaxation time equals ks/rs. -/
theorem excess_gain_over_relaxation_time_eq_ks_div_rs (rs ts cs ks Gx taux : ℝ) (hrs : 0 < rs) (hts : 0 < ts) (hcs : 0 < cs) (hks : 0 < ks)
    (hne : 1 - ks * ts * cs ≠ 0) (hne1 : taux ≠ 0) (eGx : Gx = 1 / (1 - ks * ts * cs))
    (etaux : taux = rs * ts * cs * Gx) :
    (Gx - 1) / taux = ks / rs := by
  subst etaux eGx
  field_simp
  ring

/-- With the vacuum term kept, the coefficient of the polarisation rate in the linearised voltage, divided by the coefficient of the polarisation change, equals rs·(ts + es/cs) / ((1 − es·ks)/cs − ks·ts). -/
theorem voltage_coefficient_ratio_with_vacuum_term (rs ts cs ks pp pd es kdyn kstat : ℝ) (hrs : 0 < rs) (hts : 0 < ts) (hcs : 0 < cs)
    (hks : 0 < ks) (hpp : 0 < pp) (hpd : 0 < pd) (hes : 0 < es) (hne : kstat ≠ 0)
    (hne1 : (1 - es * ks) / cs - ks * ts ≠ 0)
    (ekdyn : kdyn = deriv (fun pd ↦ ts * ((-ks) * pp + rs * pd) + (pp + es * ((-ks) * pp + rs * pd)) / cs) pd)
    (ekstat : kstat = deriv (fun pp ↦ ts * ((-ks) * pp + rs * pd) + (pp + es * ((-ks) * pp + rs * pd)) / cs) pp) :
    kdyn / kstat = rs * (ts + es / cs) / ((1 - es * ks) / cs - ks * ts) := by
  subst ekstat ekdyn
  have hder1 : HasDerivAt (fun pd ↦ ts * ((-ks) * pp + rs * pd) + (pp + es * ((-ks) * pp + rs * pd)) / cs) _ pd :=
    ((((hasDerivAt_id' _).const_mul rs).const_add ((-ks) * pp)).const_mul ts).fun_add ((((((hasDerivAt_id' _).const_mul rs).const_add ((-ks) * pp)).const_mul es).const_add pp).div_const cs)
  have hder2 : HasDerivAt (fun pp ↦ ts * ((-ks) * pp + rs * pd) + (pp + es * ((-ks) * pp + rs * pd)) / cs) _ pp :=
    ((((hasDerivAt_id' _).const_mul (-ks)).add_const (rs * pd)).const_mul ts).fun_add (((hasDerivAt_id' _).fun_add ((((hasDerivAt_id' _).const_mul (-ks)).add_const (rs * pd)).const_mul es)).div_const cs)
  rw [hder1.deriv, hder2.deriv]
  ring

end ChargeRelaxationAndGainInA
